import Mathlib

/-!
# Reflection and transmission at an abrupt potential step

A nonrelativistic particle of mass m and energy E > 0 comes from the left onto an abrupt step, with potential energy 0 for x < 0 and V₀ < E for x > 0. The positive wavenumbers on the left and right are k1 = √(2mE)/ħ and k2 = √(2m(E − V₀))/ħ. The wavefunction is exp(i·k1·x) + r·exp(−i·k1·x) on the left and t·exp(i·k2·x) on the right. Continuity of the wavefunction and its x-derivative at x = 0 gives the real amplitudes r = (k1 − k2)/(k1 + k2) and t = 2·k1/(k1 + k2). The reflected and transmitted flux fractions are R = r² and T = (k2/k1)·t². These expressions are taken as premises. The theorems are the algebraic steps that bring T and 1 − R to the same closed form.
-/

open Real

namespace ReflectionAndTransmissionAtAnAbrupt

/-- For positive wavenumbers k1 and k2, the transmitted flux fraction, k2/k1 times the square of the amplitude 2·k1/(k1 + k2), equals 4·k1·k2/(k1 + k2)². -/
theorem transmitted_fraction_closed_form (k1 k2 : ℝ) (hk1 : 0 < k1) (hk2 : 0 < k2) :
    k2 / k1 * (2 * k1 / (k1 + k2)) ^ 2 = 4 * k1 * k2 / (k1 + k2) ^ 2 := by
  field_simp
  ring

/-- For positive wavenumbers k1 and k2, one minus the reflected flux fraction ((k1 − k2)/(k1 + k2))² equals 4·k1·k2/(k1 + k2)², the closed form of the transmitted fraction. -/
theorem one_minus_reflected_fraction_closed_form (k1 k2 : ℝ) (hk1 : 0 < k1) (hk2 : 0 < k2) :
    1 - ((k1 - k2) / (k1 + k2)) ^ 2 = 4 * k1 * k2 / (k1 + k2) ^ 2 := by
  field_simp
  ring

end ReflectionAndTransmissionAtAnAbrupt
